import Mathlib

/-!
# ABX spin system: the product of the couplings to X and the corrected AB splittings

Three spin-1/2 nuclei A, B, X have resonance frequencies ν_A, ν_B, ν_X and isotropic scalar couplings Js = J_AB, a = J_AX, b = J_BX, in frequency units. Write De = ν_A − ν_B, Om = ν_X − (ν_A + ν_B)/2, Ss = (a + b)/2 and Ls = (a − b)/2. The X approximation assumes |Om| large compared with |a|, |b|, |Js| and |De|, and drops the flip-flop terms involving X. Restoring them to first order in 1/Om replaces De by Dep = De − Ss·Ls/Om, and the AB flip-flop coupling Js by Js ± epss for the X magnetic quantum number m_X = ±1/2, where epss = ab/(2·Om). The two mixed AB levels at m_X = ±1/2 are then separated by D±′ = √((Dep ± Ls)² + (Js ± epss)²). These expressions are taken as given; the theorems are algebraic identities between them.
-/

open Real

namespace AbxSpinSystemTheProductOf

/-- The product of the couplings a = J_AX and b = J_BX equals the square of their mean Ss minus the square of their half-difference Ls. -/
theorem coupling_product_eq_mean_sq_sub_half_difference_sq (a b Ls Ss : ℝ) (eLs : Ls = (a - b) / 2) (eSs : Ss = (a + b) / 2) :
    a * b = Ss ^ 2 - Ls ^ 2 := by
  subst eSs eLs
  ring

/-- For Om > 0, the squares of the corrected AB level splittings, D±′² = (Dep ± Ls)² + (Js ± epss)², satisfy D₊′² − D₋′² = 4(Dep·Ls + Js·epss). -/
theorem difference_of_squared_corrected_ab_splittings (a b Js De Om Ls Ss Dep epss : ℝ) (hOm : 0 < Om) (eLs : Ls = (a - b) / 2)
    (eSs : Ss = (a + b) / 2) (eDep : Dep = De - Ss * Ls / Om)
    (eepss : epss = a * b / (2 * Om)) :
    (Dep + Ls) ^ 2 + (Js + epss) ^ 2 - ((Dep - Ls) ^ 2 + (Js - epss) ^ 2) = 4 * (Dep * Ls + Js * epss) := by
  subst eepss eDep eSs eLs
  ring

end AbxSpinSystemTheProductOf
